import Mathlib

/-!
# Renner–Teller pairs in a ⁵Δg state: first-order matrix elements

A linear molecule in a ⁵Δg state (modelling FeCl₂) has orbital projection Λ=±2, spin projection Σ, and a degenerate bend with amplitude ρ, azimuth φ, quantum number v=n₊+n₋ and angular momentum l=n₊−n₋. The Hamiltonian contains the harmonic bend, the spin–orbit energy AΛΣ, a quartic term bρ⁴, and a Renner–Teller coupling ηρ⁴exp(±4iφ) between Λ=+2 and Λ=−2. To first order, states of equal v, Σ and K=Λ+l pair up: Λ=+2, l=K−2 with Λ=−2, l=K+2.

Two oscillator matrix elements are premises: the coupling W=6η√[(n₊+1)(n₊+2)n₋(n₋−1)], with n₊, n₋ of the Λ=+2 state, and ⟨ρ⁴⟩=(v+1)²+(n₊+1)(n₋+1)+n₊n₋.

In the theorems, v is the bending quantum number, aa is A, bb is b, ss is Σ, and kk is K, except in rho_fourth_expectation_closed_form, where kk is l. The identities are stated for positive real values of these variables, although the FeCl₂ model has A<0.
-/

open Real

namespace RennerTellerPairsInAG

/-- With n₊ = (v+l)/2 and n₋ = (v−l)/2, the expression (v+1)² + (n₊+1)(n₋+1) + n₊n₋ for ⟨ρ⁴⟩ equals (3v²+6v+4−l²)/2. Here kk stands for l. -/
theorem rho_fourth_expectation_closed_form (v kk : ℝ) (hv : 0 < v) (hkk : 0 < kk) :
    (v + 1) ^ 2 + ((v + kk) / 2 + 1) * ((v - kk) / 2 + 1) + (v + kk) / 2 * (v - kk) / 2 = (3 * v ^ 2 + 6 * v + 4 - kk ^ 2) / 2 := by
  ring

/-- The diagonal energy AΛΣ + b⟨ρ⁴⟩ of the state with Λ = +2, l = K−2, minus that of the state with Λ = −2, l = K+2, equals 4AΣ + 4bK. -/
theorem diagonal_energy_difference_of_pair (v kk aa bb ss : ℝ) (hv : 0 < v) (hkk : 0 < kk) (haa : 0 < aa) (hbb : 0 < bb)
    (hss : 0 < ss) :
    2 * aa * ss + bb * (3 * v ^ 2 + 6 * v + 4 - (kk - 2) ^ 2) / 2 - ((-2) * aa * ss + bb * (3 * v ^ 2 + 6 * v + 4 - (kk + 2) ^ 2) / 2) = 4 * aa * ss + 4 * bb * kk := by
  ring

/-- The mean of the quartic energies b⟨ρ⁴⟩ of the two states with l = K−2 and l = K+2 equals (b/2)(3v²+6v−K²). -/
theorem mean_quartic_energy_of_pair (v kk bb : ℝ) (hv : 0 < v) (hkk : 0 < kk) (hbb : 0 < bb) :
    (bb * (3 * v ^ 2 + 6 * v + 4 - (kk - 2) ^ 2) / 2 + bb * (3 * v ^ 2 + 6 * v + 4 - (kk + 2) ^ 2) / 2) / 2 = bb / 2 * (3 * v ^ 2 + 6 * v - kk ^ 2) := by
  ring

end RennerTellerPairsInAG
